import Mathlib

/-!
# Annealing of defects that hop to fixed traps: stage temperature and trap consumption

Non-interacting defects hop with jump length a at total rate ν·exp(−Eₘ/(k_B·T)), so their diffusion coefficient is D = (νa²/6)·exp(−Eₘ/(k_B·T)). They are lost only to dilute, immobile traps of capture radius R and initial density N, with sink strength S = 4πRN. The capture transient is neglected.

The variable xx is the dimensionless exposure x = S∫D dt. With traps in excess, the remaining fraction is f = exp(−x). For one isothermal anneal of duration t, Ls is L = ln(νta²S/6), and Tas is the stage temperature Tₐ = Eₘ/(k_B·L), at which x = 1. Exposure x is reached at the temperature T(x) = Tₐ/(1 − (ln x)/L).

If each capture uses up one trap, eta is η = c₀/N, the initial defect concentration over the initial trap density, and the decay law is df/dx = −f(1 − η + ηf).
-/

open Real

namespace AnnealingOfDefectsThatHopTo

/-- For positive L and Tₐ, the anneal temperature T(x) = Tₐ/(1 − (ln x)/L) has the derivative Tₐ/L with respect to the exposure x at x = 1. -/
theorem anneal_temperature_slope_at_unit_exposure (Ls Tas : ℝ) (hLs : 0 < Ls) (hTas : 0 < Tas) (hne : 1 - log 1 / Ls ≠ 0) :
    deriv (fun xx ↦ Tas / (1 - log xx / Ls)) 1 = Tas / Ls := by
  have hder : HasDerivAt (fun xx ↦ Tas / (1 - log xx / Ls)) _ 1 :=
    (hasDerivAt_const _ Tas).fun_div ((((hasDerivAt_id' _).log (by positivity)).div_const Ls).const_sub 1) (by positivity)
  rw [hder.deriv]
  simp
  ring

/-- For positive exposure x and positive η, wherever its denominator is nonzero, the fraction f = (1 − η)/(exp((1 − η)x) − η) satisfies the decay law with trap consumption, df/dx = −f(1 − η + ηf). -/
theorem remaining_fraction_satisfies_trap_consumption_decay_law (xx eta : ℝ) (hxx : 0 < xx) (heta : 0 < eta) (hne : exp ((1 - eta) * xx) - eta ≠ 0) :
    deriv (fun xx ↦ (1 - eta) / (exp ((1 - eta) * xx) - eta)) xx = (-((1 - eta) / (exp ((1 - eta) * xx) - eta))) * (1 - eta + eta * (1 - eta) / (exp ((1 - eta) * xx) - eta)) := by
  have hder : HasDerivAt (fun xx ↦ (1 - eta) / (exp ((1 - eta) * xx) - eta)) _ xx :=
    (hasDerivAt_const _ (1 - eta)).fun_div (((hasDerivAt_id' _).const_mul (1 - eta)).exp.sub_const eta) hne
  rw [hder.deriv]
  field_simp
  ring

end AnnealingOfDefectsThatHopTo
